import Mathlib

/-!
# Net power and coupler readings on a mismatched lossy cable

A uniform, linear transmission line of length ℓ with a real characteristic impedance feeds a mismatched load, such as a plasma discharge, in a sinusoidal steady state. Here x is the distance from the load, a the amplitude attenuation per unit length, r the magnitude of the reflection coefficient at the load, and t = exp(−2aℓ) the one-way power transmission.

All powers are in units of the forward power arriving at the load. The following expressions are taken as given. At x the forward power is exp(2ax) and the reflected power is r² exp(−2ax). Their difference is the net power flowing toward the load, so the load absorbs 1 − r². An ideal directional coupler at the cable input, referenced to the characteristic impedance, reads the forward power 1/t and the reflected power r²t.
-/

open Real

namespace NetPowerAndCouplerReadingsOn

/-- For positive a, x and r, the derivative with respect to x of the net power exp(2ax) − r² exp(−2ax) equals 2a times the sum of the forward and reflected powers. -/
theorem net_power_gradient_proportional_to_forward_plus_reflected (a x r : ℝ) (ha : 0 < a) (hx : 0 < x) (hr : 0 < r) :
    deriv (fun x ↦ exp (2 * a * x) - r ^ 2 * exp ((-2) * a * x)) x = 2 * a * (exp (2 * a * x) + r ^ 2 * exp ((-2) * a * x)) := by
  have hder : HasDerivAt (fun x ↦ exp (2 * a * x) - r ^ 2 * exp ((-2) * a * x)) _ x :=
    ((hasDerivAt_id' _).const_mul (2 * a)).exp.fun_sub (((hasDerivAt_id' _).const_mul ((-2) * a)).exp.const_mul (r ^ 2))
  rw [hder.deriv]
  ring

/-- For positive r and t, the forward reading 1/t multiplied by t, minus the reflected reading r²t divided by t, equals the load power 1 − r². -/
theorem loss_corrected_input_readings_give_load_power (r t : ℝ) (hr : 0 < r) (ht : 0 < t) :
    t * (1 / t) - r ^ 2 * t / t = 1 - r ^ 2 := by
  field_simp

end NetPowerAndCouplerReadingsOn
